import Mathlib

/-!
# Field gain in an ellipsoidal void of a dielectric: derivatives for shape and permittivity

An empty ellipsoidal void lies in an unbounded, linear, isotropic dielectric of relative permittivity ε > 1, without free charge. Far away, the static field E₀ is uniform and parallel to one axis of the void. The field E_in in the void has the gain g = |E_in|/|E₀| = 1/(1 − ηL), taken here as a premise. In the theorems, kk is the contrast η = 1 − 1/ε, and th is the depolarization factor L along that axis.

The symbols x, y and z are the three semi-axes of the void, not coordinates. For the axis with semi-axis r, L = (xyz/2) ∫₀^∞ ds/[(s + r²)Δ], where Δ = √((s + x²)(s + y²)(s + z²)) and s is the integration variable, a squared length. The function log is the natural logarithm.
-/

open Real

namespace FieldGainInAnEllipsoidalVoid

/-- For positive s and positive semi-axes, y times the derivative with respect to y of the factor xyz/Δ in the depolarization integrand equals that factor multiplied by s/(s + y²). -/
theorem depolarization_integrand_factor_semi_axis_derivative (s x y z : ℝ) (hs : 0 < s) (hx : 0 < x) (hy : 0 < y) (hz : 0 < z) :
    y * deriv (fun y ↦ x * y * z / √((s + x ^ 2) * (s + y ^ 2) * (s + z ^ 2))) y = s / (s + y ^ 2) * x * y * z / √((s + x ^ 2) * (s + y ^ 2) * (s + z ^ 2)) := by
  have hder : HasDerivAt (fun y ↦ x * y * z / √((s + x ^ 2) * (s + y ^ 2) * (s + z ^ 2))) _ y :=
    (((hasDerivAt_id' _).const_mul x).mul_const z).fun_div ((((((hasDerivAt_id' _).fun_pow 2).const_add s).const_mul (s + x ^ 2)).mul_const (s + z ^ 2)).sqrt (by positivity)) (by positivity)
  rw [hder.deriv]
  field_simp
  rw [Real.sq_sqrt (by positivity)]
  ring

/-- For positive η and L with ηL ≠ 1, the derivative of ln g with respect to the depolarization factor L at fixed contrast η is η/(1 − ηL), that is, ηg. -/
theorem log_gain_derivative_wrt_depolarization_factor (th kk : ℝ) (hth : 0 < th) (hkk : 0 < kk) (hne : 1 - kk * th ≠ 0) :
    deriv (fun th ↦ log (1 / (1 - kk * th))) th = kk / (1 - kk * th) := by
  have hder : HasDerivAt (fun th ↦ log (1 / (1 - kk * th))) _ th :=
    ((hasDerivAt_const _ 1).fun_div (((hasDerivAt_id' _).const_mul kk).const_sub 1) hne).log (by positivity)
  rw [hder.deriv]
  field_simp
  ring

/-- For positive η and L with ηL ≠ 1, the derivative of ln g with respect to the contrast η at fixed depolarization factor L is L/(1 − ηL), that is, Lg. -/
theorem log_gain_derivative_wrt_permittivity_contrast (th kk : ℝ) (hth : 0 < th) (hkk : 0 < kk) (hne : 1 - kk * th ≠ 0) :
    deriv (fun kk ↦ log (1 / (1 - kk * th))) kk = th / (1 - kk * th) := by
  have hder : HasDerivAt (fun kk ↦ log (1 / (1 - kk * th))) _ kk :=
    ((hasDerivAt_const _ 1).fun_div (((hasDerivAt_id' _).mul_const th).const_sub 1) hne).log (by positivity)
  rw [hder.deriv]
  field_simp
  ring

end FieldGainInAnEllipsoidalVoid
